import Mathlib

/-!
# Boundary-layer form of the partial waves of the interelectronic distance

Two electrons lie at distances r₁, r₂ > 0 from a nucleus, with angle θ between their position vectors. Their separation is expanded in Legendre polynomials as r₁₂ = Σ R_l P_l(cos θ). Write g = √(r₁r₂), lam = l + ½ and tau = |ln(r₁/r₂)|, so that tau = 0 is the diagonal r₁ = r₂. The closed form

R_l = −g·exp(−lam·tau)·(cosh tau + lam·sinh tau)/(lam² − 1)

is taken as given. The stretched variable is xi = lam·tau. For large lam at fixed xi and g, the scaled coefficient −lam²·R_l/g approaches the boundary-layer profile (1 + xi)·exp(−xi). In the theorems lam is treated as a positive real number with lam² ≠ 1.
-/

open Real

namespace BoundaryLayerFormOfThePartial

/-- At tau = xi/lam with xi > 0, the scaled coefficient −lam²·R_l/g equals exp(−xi)·(cosh(xi·ε) + sinh(xi·ε)/ε)/(1 − ε²), where ε stands for 1/lam. -/
theorem scaled_coefficient_in_stretched_variable (xi g lam : ℝ) (hxi : 0 < xi) (hg : 0 < g) (hlam : 0 < lam) (hne : lam ^ 2 - 1 ≠ 0)
    (hne1 : 1 - (1 / lam) ^ 2 ≠ 0) :
    (-lam ^ 2) * ((-g) * exp ((-lam) * (xi / lam)) * (cosh (xi / lam) + lam * sinh (xi / lam)) / (lam ^ 2 - 1)) / g = exp (-xi) * (cosh (xi * (1 / lam)) + sinh (xi * (1 / lam)) / (1 / lam)) / (1 - (1 / lam) ^ 2) := by
  field_simp

/-- For xi > 0, the derivative of the boundary-layer profile (1 + xi)·exp(−xi) with respect to xi is −xi·exp(−xi). -/
theorem boundary_layer_profile_derivative (xi : ℝ) (hxi : 0 < xi) :
    deriv (fun xi ↦ (1 + xi) * exp (-xi)) xi = (-xi) * exp (-xi) := by
  have hder : HasDerivAt (fun xi ↦ (1 + xi) * exp (-xi)) _ xi :=
    ((hasDerivAt_id' _).const_add 1).fun_mul (hasDerivAt_id' _).fun_neg.exp
  rw [hder.deriv]
  ring

/-- The closed form of R_l, as a function of tau at fixed g and lam, has zero derivative at tau = 0. -/
theorem coefficient_has_zero_slope_on_diagonal (g lam : ℝ) (hg : 0 < g) (hlam : 0 < lam) (hne : lam ^ 2 - 1 ≠ 0) :
    deriv (fun tau ↦ (-g) * exp ((-lam) * tau) * (cosh tau + lam * sinh tau) / (lam ^ 2 - 1)) 0 = 0 := by
  have hder : HasDerivAt (fun tau ↦ (-g) * exp ((-lam) * tau) * (cosh tau + lam * sinh tau) / (lam ^ 2 - 1)) _ 0 :=
    ((((hasDerivAt_id' _).const_mul (-lam)).exp.const_mul (-g)).fun_mul ((hasDerivAt_id' _).cosh.fun_add ((hasDerivAt_id' _).sinh.const_mul lam))).div_const (lam ^ 2 - 1)
  rw [hder.deriv]
  norm_num

end BoundaryLayerFormOfThePartial
